import Mathlib

/-!
# Balancing primary spherical aberration with defocus

An axial point source is imaged into vacuum as a monochromatic scalar wave through a uniformly filled circular pupil with numerical aperture s and normalised radius rho. The excess optical path is W = A·rho⁴+B·rho², where A and B are the coefficients of primary spherical aberration and defocus. Put u = rho² and t = u−1/2.

Two averages over pupil area are taken as given: the wavefront variance σ² = 4A²/45+AB/6+B²/12, and the mean square slope ⟨(dW/d(rho))²⟩ = 4A²+16AB/3+2B², which is s² times the mean square radius of the ray spot.

Moving the image plane a distance z, in the light's direction, from the plane where W = A·rho⁴ adds −z(1−√(1−s²u)) = −z(s²u/2+s⁴u²/8+…) to W, up to a constant. The paraxial model keeps the first term, so B = −z·s²/2 and σ² = A²/180+s⁴(z−z₀)²/48, where z₀ = 2A/s² is the balanced plane (B = −A).
-/

open Real

namespace BalancingPrimarySphericalAberrationWithDefocus

/-- At fixed A, the derivative of the wavefront variance with respect to the defocus coefficient B is (A + B)/6. -/
theorem variance_deriv_wrt_defocus (A B : ℝ) :
    deriv (fun B ↦ 4 * A ^ 2 / 45 + A * B / 6 + B ^ 2 / 12) B = (A + B) / 6 := by
  have hder : HasDerivAt (fun B ↦ 4 * A ^ 2 / 45 + A * B / 6 + B ^ 2 / 12) _ B :=
    ((((hasDerivAt_id' _).const_mul A).div_const 6).const_add (4 * A ^ 2 / 45)).fun_add (((hasDerivAt_id' _).fun_pow 2).div_const 12)
  rw [hder.deriv]
  ring

/-- The wavefront variance equals A²/180 + (A + B)²/12. -/
theorem variance_completed_square (A B : ℝ) :
    4 * A ^ 2 / 45 + A * B / 6 + B ^ 2 / 12 = A ^ 2 / 180 + (A + B) ^ 2 / 12 := by
  ring

/-- At B = −2A the wavefront variance equals 4A²/45, its value at B = 0. -/
theorem variance_at_twice_balancing_defocus_eq_unrefocused (A : ℝ) :
    4 * A ^ 2 / 45 + A * ((-2) * A) / 6 + ((-2) * A) ^ 2 / 12 = 4 * A ^ 2 / 45 := by
  ring

/-- In the centred area coordinate t, the wavefront Au² + Bu is the sum of the even term At², the odd term (A + B)t and the constant A/4 + B/2. -/
theorem wavefront_in_centred_area_coordinate (A B t : ℝ) :
    A * (t + 1 / 2) ^ 2 + B * (t + 1 / 2) = A * t ^ 2 + (A + B) * t + A / 4 + B / 2 := by
  ring

/-- The balanced wavefront (B = −A) with its mean subtracted, A(t² − 1/12) with t = rho² − 1/2, equals A/6 times the Zernike radial polynomial 6·rho⁴ − 6·rho² + 1. -/
theorem balanced_residual_eq_zernike_multiple (A rho : ℝ) (hrho : 0 < rho) :
    A * ((rho ^ 2 - 1 / 2) ^ 2 - 1 / 12) = A * (6 * rho ^ 4 - 6 * rho ^ 2 + 1) / 6 := by
  ring

/-- The balanced wavefront A(u² − u) equals A/4 times the square of 2(u − 1/2), minus the constant A/4. -/
theorem balanced_wavefront_eq_quarter_coefficient_parabola (A u : ℝ) (hu : 0 < u) :
    A * (u ^ 2 - u) = A * (2 * (u - 1 / 2)) ^ 2 / 4 - A / 4 := by
  ring

/-- At rho = 1/√2 the balanced wavefront A(rho⁴ − rho²) takes the value −A/4. -/
theorem balanced_wavefront_at_radius_inv_sqrt_two (A : ℝ) :
    A * ((1 / √2) ^ 4 - (1 / √2) ^ 2) = (-A) / 4 := by
  grind

/-- The mean square slope of the wavefront equals 2(B + 4A/3)² + 4A²/9. -/
theorem mean_square_slope_completed_square (A B : ℝ) :
    4 * A ^ 2 + 16 * A * B / 3 + 2 * B ^ 2 = 2 * (B + 4 * A / 3) ^ 2 + 4 * A ^ 2 / 9 := by
  ring

/-- At B = −4A/3, the defocus of the smallest mean square ray spot, the wavefront variance is 2A²/135. -/
theorem variance_at_smallest_ray_spot (A : ℝ) :
    4 * A ^ 2 / 45 + A * ((-4) * A / 3) / 6 + ((-4) * A / 3) ^ 2 / 12 = 2 * A ^ 2 / 135 := by
  ring

/-- The wavefront variance at B = −4A/3, written as A²/180 + A²/108, is 8/3 of the balanced variance A²/180. -/
theorem variance_at_smallest_ray_spot_eq_eight_thirds_balanced (A : ℝ) :
    A ^ 2 / 180 + A ^ 2 / 108 = 8 / 3 * A ^ 2 / 180 := by
  ring

/-- At the offset z − z₀ = z₀/√15 from the balanced plane z₀ = 2A/s², the defocus term s⁴(z − z₀)²/48 of the paraxial variance equals the balanced variance A²/180. -/
theorem defocus_term_eq_balanced_variance_at_offset (A s : ℝ) (hs : 0 < s) :
    s ^ 4 * (2 * A / s ^ 2 / √15) ^ 2 / 48 = A ^ 2 / 180 := by
  field_simp
  rw [Real.sq_sqrt (by positivity)]
  ring

/-- At the balanced plane z = z₀ = 2A/s², the coefficient −z·s⁴/8 of the non-paraxial term in u² = rho⁴ added by the displacement equals −A·s²/4. -/
theorem nonparaxial_quartic_coefficient_at_balanced_plane (A s : ℝ) (hs : 0 < s) :
    (-(2 * A / s ^ 2)) * s ^ 4 / 8 = (-A) * s ^ 2 / 4 := by
  field_simp
  ring

end BalancingPrimarySphericalAberrationWithDefocus
